import Mathlib

/-!
# Steady states of frictional heating in wafer polishing

A tungsten-coated wafer is polished at pressure p and relative speed V. Pad surface, slurry film and wafer form one layer with a uniform temperature rise θ above the slurry inlet temperature. The friction coefficient is μ₀ exp(bθ) with b > 0, all frictional work heats the layer, and the heat loss per wafer area is hθ. With C the constant heat capacity per wafer area, the scaled rise x = bθ obeys (C/h) dx/dt = Λ exp(x) − x, where Λ = bμ₀pV/h is the load. The right-hand side is the scaled net heating. It vanishes at a steady state, so a steady scaled rise x belongs to the load Λ = x exp(−x). Where a steady value has to be told apart from the variable x, it is called y, and the load is then y exp(−y).
-/

open Real

namespace SteadyStatesOfFrictionalHeatingIn

/-- The load x exp(−x) that belongs to a steady scaled temperature rise x > 0 has the derivative (1 − x) exp(−x) with respect to x. -/
theorem deriv_steady_state_load (x : ℝ) (hx : 0 < x) :
    deriv (fun x ↦ x * exp (-x)) x = (1 - x) * exp (-x) := by
  have hder : HasDerivAt (fun x ↦ x * exp (-x)) _ x :=
    (hasDerivAt_id' _).fun_mul (hasDerivAt_id' _).fun_neg.exp
  rw [hder.deriv]
  ring

/-- At a steady scaled temperature rise y > 0, the derivative of the scaled net heating with respect to x, at fixed load, is y − 1. -/
theorem deriv_net_heating_at_steady_state (y : ℝ) (hy : 0 < y) :
    deriv (fun x ↦ y * exp (-y) * exp x - x) y = y - 1 := by
  have hder : HasDerivAt (fun x ↦ y * exp (-y) * exp x - x) _ y :=
    ((hasDerivAt_id' _).exp.const_mul (y * exp (-y))).fun_sub (hasDerivAt_id' _)
  rw [hder.deriv]
  simp only [Real.exp_add, Real.exp_sub, Real.exp_neg]
  field_simp

end SteadyStatesOfFrictionalHeatingIn
